import Mathlib

/-!
# Natural length of a cylindrical surrounding-gate transistor

A depleted semiconductor cylinder of radius a and diameter D sits in an oxide shell of thickness t, surrounded by a gate. The acceptor charge density is uniform, −rho. The oxide and its inner interface are free of charge, and the potential's curvature along the axis is neglected in the oxide. U is the potential at the outer oxide face, r the distance from the axis, es and eo the full permittivities of semiconductor and oxide, and Cc the oxide capacitance per area of the inner face.

In the oxide profile, f is the potential at the semiconductor surface. Where c2 appears, f is the potential on the axis, and the semiconductor potential is taken as the parabola f + c2·r². Imposing Poisson's equation on the axis gives the natural length λ, with lam2 = λ².
-/

open Real

namespace NaturalLengthOfACylindricalSurrounding

/-- For the logarithmic potential profile in the oxide, the radius times the radial slope has the same value at r as at the inner face. -/
theorem oxide_radius_times_slope_is_constant (r a t U f : ℝ) (hr : 0 < r) (ha : 0 < a) (ht : 0 < t) (hU : 0 < U) (hf : 0 < f)
    (hne : log (1 + t / a) ≠ 0) :
    r * deriv (fun r ↦ f + (U - f) * log (r / a) / log (1 + t / a)) r = a * deriv (fun r ↦ f + (U - f) * log (r / a) / log (1 + t / a)) a := by
  have hder1 : HasDerivAt (fun r ↦ f + (U - f) * log (r / a) / log (1 + t / a)) _ r :=
    (((((hasDerivAt_id' _).div_const a).log (by positivity)).const_mul (U - f)).div_const (log (1 + t / a))).const_add f
  have hder2 : HasDerivAt (fun r ↦ f + (U - f) * log (r / a) / log (1 + t / a)) _ a :=
    (((((hasDerivAt_id' _).div_const a).log (by positivity)).const_mul (U - f)).div_const (log (1 + t / a))).const_add f
  rw [hder1.deriv, hder2.deriv]
  field_simp

/-- The logarithmic potential profile in the oxide takes the value U at the outer face. -/
theorem oxide_potential_at_outer_face (a t U f : ℝ) (ha : 0 < a) (ht : 0 < t) (hU : 0 < U) (hf : 0 < f)
    (hne : log (1 + t / a) ≠ 0) :
    f + (U - f) * log ((a + t) / a) / log (1 + t / a) = U := by
  grind

/-- At the inner face, the oxide permittivity times the radial slope of the oxide potential equals the cylindrical capacitance per area times the potential difference across the oxide. -/
theorem oxide_displacement_eq_capacitance_mul_voltage (a t eo U f Cc : ℝ) (ha : 0 < a) (ht : 0 < t) (heo : 0 < eo) (hU : 0 < U) (hf : 0 < f)
    (hne : a * log (1 + t / a) ≠ 0) (hne1 : log (1 + t / a) ≠ 0)
    (eCc : Cc = eo / (a * log (1 + t / a))) :
    eo * deriv (fun r ↦ f + (U - f) * log (r / a) / log (1 + t / a)) a = Cc * (U - f) := by
  subst eCc
  have hder : HasDerivAt (fun r ↦ f + (U - f) * log (r / a) / log (1 + t / a)) _ a :=
    (((((hasDerivAt_id' _).div_const a).log (by positivity)).const_mul (U - f)).div_const (log (1 + t / a))).const_add f
  rw [hder.deriv]
  field_simp

/-- The radial term 4·c2 of Poisson's equation equals the difference between the outer oxide potential and the axis potential, divided by the square of the natural length. -/
theorem radial_term_eq_axis_difference_div_length_sq (a t es eo U f Cc c2 lam2 : ℝ) (ha : 0 < a) (ht : 0 < t) (hes : 0 < es) (heo : 0 < eo)
    (hU : 0 < U) (hf : 0 < f) (hne : a * log (1 + t / a) ≠ 0)
    (hne1 : a * (2 * es + Cc * a) ≠ 0) (hne2 : 2 * Cc ≠ 0) (hne3 : lam2 ≠ 0)
    (eCc : Cc = eo / (a * log (1 + t / a)))
    (ec2 : c2 = Cc * (U - f) / (a * (2 * es + Cc * a)))
    (elam2 : lam2 = es * a / (2 * Cc) + a ^ 2 / 4) :
    4 * c2 = (U - f) / lam2 := by
  subst elam2 ec2 eCc
  grind

/-- With the cylindrical oxide capacitance inserted and the radius written as D/2, the square of the natural length takes its closed form in the diameter, the oxide thickness and the two permittivities. -/
theorem natural_length_sq_in_terms_of_diameter (t es eo D : ℝ) (ht : 0 < t) (hes : 0 < es) (heo : 0 < eo) (hD : 0 < D)
    (hne : 2 * (eo / (D / 2 * log (1 + t / (D / 2)))) ≠ 0)
    (hne1 : D / 2 * log (1 + t / (D / 2)) ≠ 0) :
    es * (D / 2) / (2 * (eo / (D / 2 * log (1 + t / (D / 2))))) + (D / 2) ^ 2 / 4 = (2 * es * D ^ 2 * log (1 + 2 * t / D) + eo * D ^ 2) / (16 * eo) := by
  field_simp
  ring

/-- The parabolic potential profile of the doped cylinder without dependence on the axial position satisfies the surface condition: the semiconductor permittivity times its slope at the surface equals the oxide capacitance per area times the potential difference across the oxide. -/
theorem axially_uniform_potential_satisfies_surface_condition (a t es eo U rho Cc : ℝ) (ha : 0 < a) (ht : 0 < t) (hes : 0 < es) (heo : 0 < eo)
    (hU : 0 < U) (hrho : 0 < rho) (hne : a * log (1 + t / a) ≠ 0)
    (hne1 : 2 * (eo / (a * log (1 + t / a))) ≠ 0) (eCc : Cc = eo / (a * log (1 + t / a))) :
    es * deriv (fun r ↦ U - rho * (es * a / (2 * (eo / (a * log (1 + t / a)))) + a ^ 2 / 4) / es + rho * r ^ 2 / (4 * es)) a = Cc * (U - (U - rho * (es * a / (2 * (eo / (a * log (1 + t / a)))) + a ^ 2 / 4) / es + rho * a ^ 2 / (4 * es))) := by
  subst eCc
  have hder : HasDerivAt (fun r ↦ U - rho * (es * a / (2 * (eo / (a * log (1 + t / a)))) + a ^ 2 / 4) / es + rho * r ^ 2 / (4 * es)) _ a :=
    ((((hasDerivAt_id' _).fun_pow 2).const_mul rho).div_const (4 * es)).const_add (U - rho * (es * a / (2 * (eo / (a * log (1 + t / a)))) + a ^ 2 / 4) / es)
  rw [hder.deriv]
  grind

/-- The radial term 4·c2 equals 2·Cc/(es·a) times the difference between the outer oxide potential and the surface potential of the parabola. -/
theorem radial_term_in_terms_of_surface_potential (a t es eo U f Cc c2 : ℝ) (ha : 0 < a) (ht : 0 < t) (hes : 0 < es) (heo : 0 < eo)
    (hU : 0 < U) (hf : 0 < f) (hne : a * log (1 + t / a) ≠ 0)
    (hne1 : a * (2 * es + Cc * a) ≠ 0)
    (hne2 : a * (2 * es + eo / (a * log (1 + t / a)) * a) ≠ 0)
    (eCc : Cc = eo / (a * log (1 + t / a)))
    (ec2 : c2 = Cc * (U - f) / (a * (2 * es + Cc * a))) :
    4 * c2 = 2 * Cc * (U - (f + eo / (a * log (1 + t / a)) * (U - f) / (a * (2 * es + eo / (a * log (1 + t / a)) * a)) * a ^ 2)) / (es * a) := by
  subst ec2 eCc
  grind

end NaturalLengthOfACylindricalSurrounding
